import Mathlib

/-!
# Fidelity susceptibility of a transverse-field spin chain with exchange along two axes

A ring of n spins ½ (n even) has the Hamiltonian H = −JΣⱼ(σˣⱼσˣⱼ₊₁ + e·σʸⱼσʸⱼ₊₁ + f·σᶻⱼ), with J>0, dimensionless field f>0 and exchange ratio e, |e|<1. The Ising chain has e=0. The critical field is 1+e. The lowest even-parity state factorises into fermion pairs with wave numbers 0<k<π and angles θ = arg(uu+i·vv), where uu = f−(1+e)cos(k) and vv = (1−e)sin(k); dth is ∂θ/∂f. The state's fidelity susceptibility with respect to f is χ = ¼Σₖdth².

The expressions for χ are taken as given. For the infinite chain, isL is the Ising value of χ/n at f<1, and CH is ∂(ln χ)/∂e at e=0 for f>1. chiC is the ring's χ at the critical field, up to terms exponentially small in n. The reduced field is x = f/(1+e), and gam = (1−e)/(1+e).
-/

open Real

namespace FidelitySusceptibilityOfATransverseField

/-- The derivative of π/2 − arctan(uu/vv), which is the pair angle θ when vv > 0, with respect to the field f is −vv/(uu² + vv²). -/
theorem pair_angle_field_derivative (k f e uu vv dth : ℝ) (hk : 0 < k) (hf : 0 < f) (he : 0 < e) (hne : uu ^ 2 + vv ^ 2 ≠ 0)
    (hne1 : (1 - e) * sin k ≠ 0) (euu : uu = f - (1 + e) * cos k)
    (evv : vv = (1 - e) * sin k) (edth : dth = (-vv) / (uu ^ 2 + vv ^ 2)) :
    deriv (fun f ↦ π / 2 - arctan ((f - (1 + e) * cos k) / ((1 - e) * sin k))) f = dth := by
  subst edth evv euu
  have hder : HasDerivAt (fun f ↦ π / 2 - arctan ((f - (1 + e) * cos k) / ((1 - e) * sin k))) _ f :=
    (((hasDerivAt_id' _).sub_const ((1 + e) * cos k)).div_const ((1 - e) * sin k)).arctan.const_sub (π / 2)
  rw [hder.deriv]
  grind

/-- At e = 0, the expression (1 + e)/[16(1 − e)((1 + e)² − f²)] for the susceptibility per spin below the critical field equals the Ising value 1/[16(1 − f²)]. -/
theorem susceptibility_below_critical_field_reduces_to_ising (f isL : ℝ) (hf : 0 < f) (hne : 16 * (1 - f ^ 2) ≠ 0)
    (hne1 : 16 * (1 - 0) * ((1 + 0) ^ 2 - f ^ 2) ≠ 0) (eisL : isL = 1 / (16 * (1 - f ^ 2))) :
    (1 + 0) / (16 * (1 - 0) * ((1 + 0) ^ 2 - f ^ 2)) = isL := by
  subst eisL
  ring

/-- The expression (n/8)[n − 1 − 4e/(1 − e) + 2e²/(1 − e²)]/[4(1 − e)²] for the susceptibility at the critical field equals n[n − (1 + 4e + e²)/(1 − e²)]/[32(1 − e)²]. -/
theorem critical_susceptibility_expression_simplifies (e n chiC : ℝ) (he : 0 < e) (hn : 0 < n) (hne : 32 * (1 - e) ^ 2 ≠ 0)
    (hne1 : 1 - e ^ 2 ≠ 0) (hne2 : 4 * (1 - e) ^ 2 ≠ 0) (hne3 : 1 - e ≠ 0)
    (echiC : chiC = n * (n - (1 + 4 * e + e ^ 2) / (1 - e ^ 2)) / (32 * (1 - e) ^ 2)) :
    n / 8 * (n - 1 - 4 * e / (1 - e) + 2 * e ^ 2 / (1 - e ^ 2)) / (4 * (1 - e) ^ 2) = chiC := by
  subst echiC
  field_simp
  ring

/-- The coefficient CH = −2 + 2/(f² − 1) + 6/f² of the first-order relative correction in e to the susceptibility above the critical field equals −2(f⁴ − 5f² + 3)/[f²(f² − 1)]. -/
theorem first_correction_above_critical_field_as_single_fraction (f CH : ℝ) (hf : 0 < f) (hne : f ^ 2 - 1 ≠ 0) (hne1 : f ^ 2 * (f ^ 2 - 1) ≠ 0)
    (eCH : CH = (-2) + 2 / (f ^ 2 - 1) + 6 / f ^ 2) :
    CH = (-2) * (f ^ 4 - 5 * f ^ 2 + 3) / (f ^ 2 * (f ^ 2 - 1)) := by
  subst eCH
  field_simp
  ring

/-- The expression for the susceptibility per spin below the critical field, evaluated at f = x(1 + e) and multiplied by (1 + e)² to refer it to the reduced field x, equals 1/[16·gam·(1 − x²)]. -/
theorem susceptibility_below_critical_field_in_reduced_field (e x gam : ℝ) (he : 0 < e) (hx : 0 < x)
    (hne : 16 * (1 - e) * ((1 + e) ^ 2 - (x * (1 + e)) ^ 2) ≠ 0)
    (hne1 : 16 * gam * (1 - x ^ 2) ≠ 0) (egam : gam = (1 - e) / (1 + e)) :
    (1 + e) ^ 2 * ((1 + e) / (16 * (1 - e) * ((1 + e) ^ 2 - (x * (1 + e)) ^ 2))) = 1 / (16 * gam * (1 - x ^ 2)) := by
  subst egam
  field_simp

end FidelitySusceptibilityOfATransverseField
